import Mathlib

/-!
# Generator polynomials of binary BCH codes of length 15

A binary BCH code of length 15 is built over GF(16) with a primitive element α obeying α⁴ = α + 1. A word of bits is written as a polynomial whose coefficients are the bits, and codewords are multiples of a generator polynomial. Coefficients count modulo 2, so terms with an even coefficient drop out. Here the polynomials are evaluated at a positive real number, x or y, and the even terms are written out. g2 is the value at x of the generator for correcting two errors, x⁸ + x⁷ + x⁶ + x⁴ + 1. g3 is the value at x of the generator for correcting three errors, x¹⁰ + x⁸ + x⁵ + x⁴ + x² + x + 1.
-/

open Real

namespace GeneratorPolynomialsOfBinaryBchCodes

/-- For the word c(y) = 1 + y + y³, the square c(y)² equals c(y²) plus terms with coefficient 2. -/
theorem square_of_word_eq_word_at_square_add_even_terms (y : ℝ) (hy : 0 < y) :
    (1 + y + y ^ 3) ^ 2 = 1 + y ^ 2 + y ^ 6 + 2 * (y + y ^ 3 + y ^ 4) := by
  ring

/-- The product of x⁴ + x + 1 and x⁴ + x³ + x² + x + 1, the minimal polynomials of α and α³, equals the two-error generator g2 plus terms with coefficient 2. -/
theorem minimal_polynomial_product_eq_g2_add_even_terms (x g2 : ℝ) (hx : 0 < x) (eg2 : g2 = x ^ 8 + x ^ 7 + x ^ 6 + x ^ 4 + 1) :
    (x ^ 4 + x + 1) * (x ^ 4 + x ^ 3 + x ^ 2 + x + 1) = g2 + 2 * (x ^ 5 + x ^ 4 + x ^ 3 + x ^ 2 + x) := by
  subst eg2
  ring

/-- The two-error generator g2 times x² + x + 1, the minimal polynomial of α⁵, equals the three-error generator g3 plus terms with coefficient 2. -/
theorem g2_mul_minimal_polynomial_eq_g3_add_even_terms (x g2 g3 : ℝ) (hx : 0 < x) (eg2 : g2 = x ^ 8 + x ^ 7 + x ^ 6 + x ^ 4 + 1)
    (eg3 : g3 = x ^ 10 + x ^ 8 + x ^ 5 + x ^ 4 + x ^ 2 + x + 1) :
    g2 * (x ^ 2 + x + 1) = g3 + 2 * (x ^ 9 + x ^ 8 + x ^ 7 + x ^ 6) := by
  subst eg3 eg2
  ring

/-- The multiple (x + 1)·g2 of the two-error generator equals the six-term word x⁹ + x⁶ + x⁵ + x⁴ + x + 1 plus terms with coefficient 2. -/
theorem x_add_one_mul_g2_eq_six_term_word_add_even_terms (x g2 : ℝ) (hx : 0 < x) (eg2 : g2 = x ^ 8 + x ^ 7 + x ^ 6 + x ^ 4 + 1) :
    (x + 1) * g2 = x ^ 9 + x ^ 6 + x ^ 5 + x ^ 4 + x + 1 + 2 * (x ^ 8 + x ^ 7) := by
  subst eg2
  ring

end GeneratorPolynomialsOfBinaryBchCodes
